import Mathlib

/-!
# Capillary filling of a gap by a yield-stress underfill

An incompressible Bingham liquid is drawn by capillarity between parallel plates, with no slip, inertia or gravity, in the lubrication approximation. The inlet and the air ahead are at ambient pressure. H is the full gap height, mu the plastic viscosity and ty the yield stress. The symbol g stands for γ cos θ, with surface tension γ and contact angle θ < π/2 on both plates. The filled length is w, the stopping length is g/ty, and xi = w·ty/g is the filled fraction of the stopping length.

Taken as given are the pressure gradient of magnitude G = 2g/(H·w) and the front speed, equal to the mean velocity G·H²(1 − xi)²(2 + xi)/(24·mu). The time scale is t₀ = 12·mu·g/(ty²·H). The theorems are algebraic steps in deriving the filling time.
-/

open Real

namespace CapillaryFillingOfAGapBy

/-- The mean velocity at filled length xi·g/ty, divided by the stopping length g/ty, equals (1 − xi)²(2 + xi)/(xi·t₀). -/
theorem front_speed_over_stopping_length (H mu g ty xi : ℝ) (hH : 0 < H) (hmu : 0 < mu) (hg : 0 < g) (hty : 0 < ty) (hxi : 0 < xi) :
    2 * g / (H * (xi * g / ty)) * H ^ 2 / (24 * mu) * (1 - xi) ^ 2 * (2 + xi) / (g / ty) = (1 - xi) ^ 2 * (2 + xi) / (xi * 12 * mu * g / (ty ^ 2 * H)) := by
  field_simp
  ring

/-- For positive xi ≠ 1, the integrand xi/((1 − xi)²(2 + xi)) of the filling time in units of t₀ splits into the partial fractions 1/(3(1 − xi)²) − 2/(9(1 − xi)) − 2/(9(2 + xi)). -/
theorem filling_time_integrand_partial_fractions (xi : ℝ) (hxi : 0 < xi) (hne : (1 - xi) ^ 2 * (2 + xi) ≠ 0) (hne1 : 3 * (1 - xi) ^ 2 ≠ 0)
    (hne2 : 9 * (1 - xi) ≠ 0) :
    xi / ((1 - xi) ^ 2 * (2 + xi)) = 1 / (3 * (1 - xi) ^ 2) - 2 / (9 * (1 - xi)) - 2 / (9 * (2 + xi)) := by
  grind

/-- The early-time expression t₀·xi²/4, with xi = w·ty/g, equals the Washburn time 3·mu·w²/(H·g), which does not contain the yield stress. -/
theorem early_time_expression_eq_washburn_time (H mu g ty w : ℝ) (hH : 0 < H) (hmu : 0 < mu) (hg : 0 < g) (hty : 0 < ty) (hw : 0 < w) :
    12 * mu * g / (ty ^ 2 * H) * (w * ty / g) ^ 2 / 4 = 3 * mu * w ^ 2 / (H * g) := by
  field_simp
  ring

/-- The factor (1 − xi)²(2 + xi) in the mean velocity expands to 2 − 3·xi + xi³. -/
theorem mean_velocity_factor_expansion (xi : ℝ) (hxi : 0 < xi) :
    (1 - xi) ^ 2 * (2 + xi) = 2 - 3 * xi + xi ^ 3 := by
  ring

end CapillaryFillingOfAGapBy
